import Mathlib

/-!
# Free energy of a hot, dilute electron gas in the Debye limit

Consider spin-unpolarised electrons in finite-temperature density functional theory, in Hartree atomic units. In the theorems n is the electron density, b = 1/(k_BT), x = k_BT, and a is the thermal wavelength Λ = √(2πb); all are positive. The inverse Debye length is κ = √(4πnb) = √(4πn/x), the degeneracy η = nΛ³, and the coupling g = bκ.

The following are taken as given. For η ≪ 1 and slowly varying potentials, the non-interacting free energy per volume is n[ln(nΛ³/2) − 1]/b. For a uniform gas on a rigid neutralising background, the exchange free energy per electron is −nΛ²/4 to leading order in η. For η² ≪ g ≪ 1, in the ring (random-phase) approximation, the zero-frequency term dominates the exchange-correlation free energy per electron f_xc. Its radial integral over wavenumber in units of κ equals −π/3. The theorems verify algebra and calculus steps built on these premises.
-/

open Real

namespace FreeEnergyOfAHotDilute

/-- The cube of the ratio of thermal wavelength to Debye length is 4π times the degeneracy times the coupling: (κΛ)³ = 4πηg. -/
theorem kappa_lambda_cubed_eq_four_pi_degeneracy_coupling (n b : ℝ) (hn : 0 < n) (hb : 0 < b) :
    (√(4 * π * n * b) * √(2 * π * b)) ^ 3 = 4 * π * (n * (√(2 * π * b)) ^ 3) * (b * √(4 * π * n * b)) := by
  grind

/-- The leading exchange free energy per electron, −nΛ²/4, equals −κ²/8. -/
theorem exchange_term_eq_neg_kappa_sq_div_eight (n b : ℝ) (hn : 0 < n) (hb : 0 < b) :
    (-n) * (2 * π * b) / 4 = (-(4 * π * n * b)) / 8 := by
  ring

/-- In the zero-frequency ring term, the product of the prefactor k_BT/(2n), the wavenumber-space factor 4πκ³/(2π)³ and the value −π/3 of the radial integral equals −κ/3. -/
theorem static_ring_term_eq_neg_kappa_div_three (n b : ℝ) (hn : 0 < n) (hb : 0 < b) :
    1 / (2 * n * b) * (4 * π / (2 * π) ^ 3) * (√(4 * π * n * b)) ^ 3 * ((-π) / 3) = (-√(4 * π * n * b)) / 3 := by
  field_simp
  rw [Real.sq_sqrt (by positivity)]
  ring

/-- For f_xc = −κ/3, the exchange-correlation potential, the derivative of n·f_xc with respect to density at fixed temperature, equals −κ/2. -/
theorem xc_potential_eq_neg_kappa_div_two (n b : ℝ) (hn : 0 < n) (hb : 0 < b) :
    deriv (fun n ↦ (-n) * √(4 * π * n * b) / 3) n = (-√(4 * π * n * b)) / 2 := by
  have hder : HasDerivAt (fun n ↦ (-n) * √(4 * π * n * b) / 3) _ n :=
    ((hasDerivAt_id' _).fun_neg.fun_mul ((((hasDerivAt_id' _).const_mul (4 * π)).mul_const b).sqrt (by positivity))).div_const 3
  rw [hder.deriv]
  field_simp
  rw [Real.sq_sqrt (by positivity)]
  ring

/-- For f_xc = −κ/3, temperature times the exchange-correlation entropy per electron, −x·∂f_xc/∂x at fixed density with x = k_BT, equals −κ/6. -/
theorem temperature_times_xc_entropy_eq_neg_kappa_div_six (x n : ℝ) (hx : 0 < x) (hn : 0 < n) :
    (-x) * deriv (fun x ↦ (-√(4 * π * n / x)) / 3) x = (-√(4 * π * n / x)) / 6 := by
  have hder : HasDerivAt (fun x ↦ (-√(4 * π * n / x)) / 3) _ x :=
    (((hasDerivAt_const _ (4 * π * n)).fun_div (hasDerivAt_id' _) (by positivity)).sqrt (by positivity)).fun_neg.div_const 3
  rw [hder.deriv]
  grind

/-- At fixed temperature and thermal wavelength, the derivative of the classical non-interacting free energy per volume, k_BT·n[ln(nΛ³/2) − 1], with respect to density is k_BT·ln(nΛ³/2). -/
theorem density_derivative_of_ideal_free_energy_density (n b a : ℝ) (hn : 0 < n) (hb : 0 < b) (ha : 0 < a) :
    deriv (fun n ↦ n * (log (n * a ^ 3 / 2) - 1) / b) n = log (n * a ^ 3 / 2) / b := by
  have hder : HasDerivAt (fun n ↦ n * (log (n * a ^ 3 / 2) - 1) / b) _ n :=
    ((hasDerivAt_id' _).fun_mul (((((hasDerivAt_id' _).mul_const (a ^ 3)).div_const 2).log (by positivity)).sub_const 1)).div_const b
  rw [hder.deriv]
  field_simp
  ring

end FreeEnergyOfAHotDilute
